import Mathlib

/-!
# Bare fraction of a scratched polymer mask during ZnO growth

A flat polymer film on a wafer has straight scratches of zero width. During atomic layer deposition, ZnO nucleates along every scratch at the start, but not on the polymer, and its edge advances over the polymer equally fast at every place and in every direction. L is the mean scratch length per unit area, and R is the lateral growth, the distance the ZnO edge has advanced from a scratch.

Two random networks are considered. In the first, the scratches are infinite lines forming a Poisson process, uniform in position and direction, and the expected bare fraction of the surface is exp(−2LR). In the second, each scratch has the finite length el, the midpoints form a Poisson process with L/el midpoints per unit area, and the directions are independent of the midpoints and of each other.
-/

open Real

namespace BareFractionOfAScratchedPolymer

/-- For infinite lines, the bare fraction exp(−2LR) decreases with the lateral growth R at the rate 2L exp(−2LR). -/
theorem neg_deriv_bare_fraction_infinite_lines (L R : ℝ) (hL : 0 < L) (hR : 0 < R) :
    -deriv (fun R ↦ exp ((-2) * L * R)) R = 2 * L * exp ((-2) * L * R) := by
  have hder : HasDerivAt (fun R ↦ exp ((-2) * L * R)) _ R :=
    ((hasDerivAt_id' _).const_mul ((-2) * L)).exp
  rw [hder.deriv]
  ring

/-- The midpoint density L/el times the area 2R·el + πR² of a stadium (a rectangle el × 2R with a half disc of radius R at each end) equals 2LR(1 + πR/(2el)). This product is the mean number of finite scratches within distance R of a given point. -/
theorem mean_number_of_finite_scratches_within_growth_distance (L R el : ℝ) (hL : 0 < L) (hR : 0 < R) (hel : 0 < el) :
    L / el * (2 * R * el + π * R ^ 2) = 2 * L * R * (1 + π * R / (2 * el)) := by
  field_simp

end BareFractionOfAScratchedPolymer
